import Mathlib

/-!
# Temperature of a two-point second-law enthalpy: two steps in comparing it with mean temperatures

For the sublimation ZnSe(s) ⇌ Zn(g) + ½ Se₂(g), the chord of ln K against 1/T between temperatures 0 < T₁ < T₂ gives an enthalpy, K being the equilibrium constant. With a constant reaction heat capacity, this equals the standard reaction enthalpy at T* = T₁T₂ ln(T₂/T₁)/(T₂ − T₁).

In the theorems, g is the geometric mean temperature √(T₁T₂) and u = ½ ln(T₂/T₁), both positive, so that T₁ = g exp(−u) and T₂ = g exp(u). Then T* = g u/sinh u. The theorems are two mathematical steps in comparing T* with mean temperatures: the derivative used to show sinh u > u, and hence T* < g, and the expression of the midpoint (T₁ + T₂)/2 through g and u.
-/

open Real

namespace TemperatureOfATwoPointSecond

/-- At any u > 0, the derivative of sinh u − u with respect to u is cosh u − 1. -/
theorem deriv_sinh_sub_self_eq_cosh_sub_one (u : ℝ) (hu : 0 < u) :
    deriv (fun u ↦ sinh u - u) u = cosh u - 1 := by
  have hder : HasDerivAt (fun u ↦ sinh u - u) _ u :=
    (hasDerivAt_id' _).sinh.fun_sub (hasDerivAt_id' _)
  rw [hder.deriv]
  ring

/-- The midpoint of the temperatures T₁ = g exp(−u) and T₂ = g exp(u) equals their geometric mean g times cosh u. -/
theorem midpoint_temperature_eq_geometric_mean_mul_cosh (u g : ℝ) (hu : 0 < u) (hg : 0 < g) :
    (g * exp (-u) + g * exp u) / 2 = g * cosh u := by
  simp only [Real.sinh_eq, Real.cosh_eq, Real.tanh_eq_sinh_div_cosh]
  field_simp
  ring

end TemperatureOfATwoPointSecond
